import Mathlib

/-!
# Driving force for SiGe deposition from a gas with HCl and H₂

A solid alloy Si₁₋ₓGeₓ is deposited from an ideal gas at temperature T with fixed pressures of HCl and H₂. Every Si or Ge species in the gas carries one Si or Ge atom, and the species of each element are in mutual equilibrium. The solid is an ideal solution without strain or surface energy.

The Si activity a is the total pressure of the Si species divided by its value over pure Si; b is the same ratio for Ge, taken over pure Ge. The variable x is the Ge fraction of the solid. The driving force (1 − x) log(a/(1 − x)) + x log(b/x) is the free energy released per atom deposited, in units of kT, with the HCl and H₂ reservoirs included.
-/

open Real

namespace DrivingForceForSigeDepositionFrom

/-- The derivative of the driving force with respect to the Ge fraction x is zero at x = b/(a + b). -/
theorem driving_force_stationary_at_ge_share_of_activities (a b : ℝ) (ha : 0 < a) (hb : 0 < b) (hne : 1 - b / (a + b) ≠ 0) :
    deriv (fun x ↦ (1 - x) * log (a / (1 - x)) + x * log (b / x)) (b / (a + b)) = 0 := by
  have hder : HasDerivAt (fun x ↦ (1 - x) * log (a / (1 - x)) + x * log (b / x)) _ (b / (a + b)) :=
    (((hasDerivAt_id' _).const_sub 1).fun_mul (((hasDerivAt_const _ a).fun_div ((hasDerivAt_id' _).const_sub 1) (by positivity)).log (by positivity))).fun_add ((hasDerivAt_id' _).fun_mul (((hasDerivAt_const _ b).fun_div (hasDerivAt_id' _) (by positivity)).log (by positivity)))
  rw [hder.deriv]
  grind

/-- At the Ge fraction x = b/(a + b), the driving force in units of kT equals the logarithm of the sum of the Si and Ge activities. -/
theorem driving_force_at_ge_share_of_activities (a b : ℝ) (ha : 0 < a) (hb : 0 < b) (hne : 1 - b / (a + b) ≠ 0) :
    (1 - b / (a + b)) * log (a / (1 - b / (a + b))) + b / (a + b) * log (b / (b / (a + b))) = log (a + b) := by
  grind

end DrivingForceForSigeDepositionFrom
